import Mathlib

/-!
# Electrode screening and the capacitance density of a planar capacitor

A planar capacitor has an insulating film between two metal electrodes whose mobile electrons respond locally and linearly. The film is linear and uniform, and the voltage adds no charge in it or at its faces. Potentials and charges are changes from the state of zero voltage.

Electrode 1 lies at x < 0, and its face to the film is at x = 0. It carries the mobile charge sg per area, with volume density rho1. The film has thickness tk and permittivity ef. The electrodes have permittivities e1, e2 and linear screening lengths l1, l2; all permittivities are absolute. The electrodes are semi-infinite, except where electrode 1 has the finite thickness dd. The sum of the electrode terms is r = l1/e1 + l2/e2, and cap = 1/(tk/ef + r) is the capacitance per area with semi-infinite electrodes.
-/

open Real

namespace ElectrodeScreeningAndTheCapacitanceDensity

/-- In semi-infinite electrode 1, the field (sg/e1)·exp(x/l1) satisfies Gauss's law with the charge density (sg/l1)·exp(x/l1). -/
theorem screened_field_satisfies_gauss_law (e1 l1 sg x rho1 : ℝ) (he1 : 0 < e1) (hl1 : 0 < l1) (hsg : 0 < sg)
    (erho1 : rho1 = sg / l1 * exp (x / l1)) :
    deriv (fun x ↦ e1 * (sg / e1 * exp (x / l1))) x = rho1 := by
  subst erho1
  have hder : HasDerivAt (fun x ↦ e1 * (sg / e1 * exp (x / l1))) _ x :=
    (((hasDerivAt_id' _).div_const l1).exp.const_mul (sg / e1)).const_mul e1
  rw [hder.deriv]
  field_simp

/-- For electrode 1 of thickness dd, the potential −(sg·l1/e1)·cosh((x + dd)/l1)/sinh(dd/l1), measured from the electrode potential, has zero slope at the outer face x = −dd. -/
theorem field_vanishes_at_outer_face (e1 l1 sg dd : ℝ) (he1 : 0 < e1) (hl1 : 0 < l1) (hsg : 0 < sg) (hdd : 0 < dd) :
    deriv (fun x ↦ (-sg) * l1 / e1 * cosh ((x + dd) / l1) / sinh (dd / l1)) (-dd) = 0 := by
  have hder : HasDerivAt (fun x ↦ (-sg) * l1 / e1 * cosh ((x + dd) / l1) / sinh (dd / l1)) _ (-dd) :=
    ((((hasDerivAt_id' _).add_const dd).div_const l1).cosh.const_mul ((-sg) * l1 / e1)).div_const (sinh (dd / l1))
  rw [hder.deriv]
  norm_num

/-- For the same potential in electrode 1 of thickness dd, the permittivity e1 times the electric field at the film face x = 0 equals the charge per area sg. -/
theorem displacement_at_film_face_eq_charge_per_area (e1 l1 sg dd : ℝ) (he1 : 0 < e1) (hl1 : 0 < l1) (hsg : 0 < sg) (hdd : 0 < dd) :
    (-e1) * deriv (fun x ↦ (-sg) * l1 / e1 * cosh ((x + dd) / l1) / sinh (dd / l1)) 0 = sg := by
  have hder : HasDerivAt (fun x ↦ (-sg) * l1 / e1 * cosh ((x + dd) / l1) / sinh (dd / l1)) _ 0 :=
    ((((hasDerivAt_id' _).add_const dd).div_const l1).cosh.const_mul ((-sg) * l1 / e1)).div_const (sinh (dd / l1))
  rw [hder.deriv]
  field_simp
  ring

/-- The capacitance density lies below the electrode limit 1/r by that limit times (tk/ef)/(tk/ef + r), the film's share of the sum of film and electrode terms. -/
theorem capacitance_density_gap_to_electrode_limit (tk ef e1 e2 l1 l2 r cap : ℝ) (htk : 0 < tk) (hef : 0 < ef) (he1 : 0 < e1) (he2 : 0 < e2)
    (hl1 : 0 < l1) (hl2 : 0 < l2) (er : r = l1 / e1 + l2 / e2)
    (ecap : cap = 1 / (tk / ef + r)) :
    1 / r - cap = 1 / r * (tk / ef) / (tk / ef + r) := by
  subst ecap er
  field_simp
  ring

/-- At the film thickness ef·r, the capacitance density is half the electrode limit 1/r. -/
theorem half_electrode_limit_at_crossover_thickness (ef e1 e2 l1 l2 r : ℝ) (hef : 0 < ef) (he1 : 0 < e1) (he2 : 0 < e2) (hl1 : 0 < l1)
    (hl2 : 0 < l2) (er : r = l1 / e1 + l2 / e2) :
    1 / (ef * r / ef + (l1 / e1 + l2 / e2)) = 1 / (2 * r) := by
  subst er
  field_simp
  ring

/-- The apparent permittivity of the film, its thickness times the capacitance density, equals ef/(1 + ef·r/tk). -/
theorem apparent_film_permittivity (tk ef e1 e2 l1 l2 r cap : ℝ) (htk : 0 < tk) (hef : 0 < ef) (he1 : 0 < e1) (he2 : 0 < e2)
    (hl1 : 0 < l1) (hl2 : 0 < l2) (er : r = l1 / e1 + l2 / e2)
    (ecap : cap = 1 / (tk / ef + r)) :
    tk * cap = ef / (1 + ef * r / tk) := by
  subst ecap er
  field_simp

end ElectrodeScreeningAndTheCapacitanceDensity
